import Mathlib

/-!
# Field-swept powder pattern of an axial spin-1/2 centre

Isolated spin-1/2 centres with axial g tensor (principal values g∥, g⊥) and no hyperfine coupling form an isotropic powder. A weak microwave field of fixed frequency ν is perpendicular to the swept static field; the line width is zero. At angle θ between symmetry axis and static field, g² = g∥²cos²θ + g⊥²sin²θ.

Here bb = hν/μ_B, Bs is the static field, and Ba = bb/g∥ and Bb = bb/g⊥ are the principal resonance fields, all positive. At resonance g = bb/Bs. The intensity weight wB is the transition strength averaged over microwave directions, g⊥²(g∥² + g²)/(2g²), times the factor 1/g converting energy to field. The density of resonance fields is rhoR = |d cosθ/dBs|. Between the principal fields, absorption is proportional to wB·rhoR. The expressions for weight and density are taken as given; the theorems verify the algebra that rewrites and combines them.
-/

open Real

namespace FieldSweptPowderPatternOfAn

/-- With g = bb/Bs, g∥ = bb/Ba and g⊥ = bb/Bb, the intensity weight g⊥²(g∥² + g²)/(2g³) equals wB = bb·Bs·(Bs² + Ba²)/(2Ba²Bb²). -/
theorem intensity_weight_in_terms_of_fields (bb Ba Bs Bb wB : ℝ) (hbb : 0 < bb) (hBa : 0 < Ba) (hBs : 0 < Bs) (hBb : 0 < Bb)
    (ewB : wB = bb * Bs * (Bs ^ 2 + Ba ^ 2) / (2 * Ba ^ 2 * Bb ^ 2)) :
    (bb / Bb) ^ 2 * ((bb / Ba) ^ 2 + (bb / Bs) ^ 2) / (2 * (bb / Bs) ^ 3) = wB := by
  subst ewB
  field_simp

/-- Let R = √((Bb² − Bs²)(Bb² − Ba²)) be nonzero. The weight wB times the density rhoR = Ba·Bb²/(Bs²·R) equals the powder pattern g∥(Bs² + Ba²)/(2Bs·R), where g∥ = bb/Ba. -/
theorem weight_times_density_eq_powder_pattern (bb Ba Bs Bb rhoR wB : ℝ) (hbb : 0 < bb) (hBa : 0 < Ba) (hBs : 0 < Bs) (hBb : 0 < Bb)
    (hne : Bs ^ 2 * √((Bb ^ 2 - Bs ^ 2) * (Bb ^ 2 - Ba ^ 2)) ≠ 0)
    (hne1 : 2 * Bs * √((Bb ^ 2 - Bs ^ 2) * (Bb ^ 2 - Ba ^ 2)) ≠ 0)
    (erhoR : rhoR = Ba * Bb ^ 2 / (Bs ^ 2 * √((Bb ^ 2 - Bs ^ 2) * (Bb ^ 2 - Ba ^ 2))))
    (ewB : wB = bb * Bs * (Bs ^ 2 + Ba ^ 2) / (2 * Ba ^ 2 * Bb ^ 2)) :
    wB * rhoR = bb / Ba * (Bs ^ 2 + Ba ^ 2) / (2 * Bs * √((Bb ^ 2 - Bs ^ 2) * (Bb ^ 2 - Ba ^ 2))) := by
  subst ewB erhoR
  field_simp

end FieldSweptPowderPatternOfAn
